import Mathlib

/-!
# Normalised capacitance of the Lieberman radio-frequency sheath

A planar sheath at an electrode of area A carries displacement current density −J₀ sin ωt. Cold, collisionless, singly charged ions enter with density n₀ at the Bohm speed and feel only the time-averaged field; the electrons, of temperature Tₑ in volts, form a sharp oscillating step.

Hs is the dimensionless parameter H = J₀²/(π e ε₀ Tₑ ω² n₀). With s₀ = J₀/(e n₀ ω), the full sheath width is sₘ = s₀(2 + ap·Hs). The voltage fundamental defines the capacitance C = ε₀A/d₁, with effective gap d₁ = s₀(1 + bp·Hs). In the model, ap = 5π/12 and bp = 5π/12 − 512/(675π); the theorems allow any positive values. They take as given the resulting normalised capacitance c = C·sₘ/(ε₀A) = (2 + ap·Hs)/(1 + bp·Hs).
-/

open Real

namespace NormalisedCapacitanceOfTheLiebermanRadio

/-- For positive Hs, ap and bp, the normalised capacitance (2 + ap·Hs)/(1 + bp·Hs) equals the constant ap/bp plus the remainder (2 − ap/bp)/(1 + bp·Hs). -/
theorem normalised_capacitance_eq_constant_add_remainder (Hs ap bp : ℝ) (hHs : 0 < Hs) (hap : 0 < ap) (hbp : 0 < bp) :
    (2 + ap * Hs) / (1 + bp * Hs) = ap / bp + (2 - ap / bp) / (1 + bp * Hs) := by
  field_simp
  ring

/-- For positive ap and bp, the derivative of the normalised capacitance (2 + ap·Hs)/(1 + bp·Hs) with respect to Hs at Hs = 0 is −(2·bp − ap). -/
theorem normalised_capacitance_slope_at_zero (ap bp : ℝ) (hap : 0 < ap) (hbp : 0 < bp) (hne : 1 + bp * 0 ≠ 0) :
    deriv (fun Hs ↦ (2 + ap * Hs) / (1 + bp * Hs)) 0 = -(2 * bp - ap) := by
  have hder : HasDerivAt (fun Hs ↦ (2 + ap * Hs) / (1 + bp * Hs)) _ 0 :=
    (((hasDerivAt_id' _).const_mul ap).const_add 2).fun_div (((hasDerivAt_id' _).const_mul bp).const_add 1) (by positivity)
  rw [hder.deriv]
  ring

end NormalisedCapacitanceOfTheLiebermanRadio
